import Mathlib

/-!
# Threshold voltage and access-region electron density in a p-GaN gate transistor

An AlGaN barrier lies on a GaN channel layer, under p-GaN at the gate and with a bare surface in the access regions. The model is one-dimensional, with the same barrier in both regions, no fixed or trapped charge in barrier or channel layer, an electron sheet at the barrier/channel interface and no field below it. The gate contact is ohmic and the bare-surface potential is pinned.

q is the elementary charge, ep the barrier permittivity, tt the barrier thickness, sg the bound polarisation charge per area at the barrier/channel interface, and vt the threshold voltage. In volts, pp is the height of the conduction edge above the Fermi level in neutral p-GaN, ps that at the bare AlGaN surface, and dl the conduction-edge step from GaN up to AlGaN.
-/

open Real

namespace ThresholdVoltageAndAccessRegionElectron

/-- The derivative of the access-region electron density ep/(q·tt)·(pp − ps + dl − vt) with respect to the threshold voltage, at fixed barrier thickness, is −ep/(q·tt). -/
theorem deriv_electron_density_wrt_threshold_voltage_at_fixed_thickness (q ep tt pp ps dl vt : ℝ) (hq : 0 < q) (hep : 0 < ep) (htt : 0 < tt) (hpp : 0 < pp)
    (hps : 0 < ps) (hdl : 0 < dl) (hvt : 0 < vt) :
    deriv (fun vt ↦ ep / (q * tt) * (pp - ps + dl - vt)) vt = (-ep) / (q * tt) := by
  have hder : HasDerivAt (fun vt ↦ ep / (q * tt) * (pp - ps + dl - vt)) _ vt :=
    ((hasDerivAt_id' _).const_sub (pp - ps + dl)).const_mul (ep / (q * tt))
  rw [hder.deriv]
  ring

/-- When the barrier thickness varies at fixed polarisation charge, the thickness derivative of the access-region electron density divided by that of the threshold voltage is −ep²·(ps − dl)/(q·sg·tt²). -/
theorem density_threshold_slope_at_fixed_polarisation_charge (q ep tt pp ps dl sg : ℝ) (hq : 0 < q) (hep : 0 < ep) (htt : 0 < tt) (hpp : 0 < pp)
    (hps : 0 < ps) (hdl : 0 < dl) (hsg : 0 < sg)
    (hne : deriv (fun tt ↦ pp - sg * tt / ep) tt ≠ 0) :
    deriv (fun tt ↦ sg / q - ep * (ps - dl) / (q * tt)) tt / deriv (fun tt ↦ pp - sg * tt / ep) tt = (-ep ^ 2) * (ps - dl) / (q * sg * tt ^ 2) := by
  have hder1 : HasDerivAt (fun tt ↦ sg / q - ep * (ps - dl) / (q * tt)) _ tt :=
    ((hasDerivAt_const _ (ep * (ps - dl))).fun_div ((hasDerivAt_id' _).const_mul q) (by positivity)).const_sub (sg / q)
  have hder2 : HasDerivAt (fun tt ↦ pp - sg * tt / ep) _ tt :=
    (((hasDerivAt_id' _).const_mul sg).div_const ep).const_sub pp
  rw [hder1.deriv, hder2.deriv]
  field_simp
  ring

/-- With the polarisation charge written as ep·(pp − vt)/tt, the slope of electron density against threshold voltage at fixed polarisation charge equals −ep/(q·tt) times (ps − dl)/(pp − vt). -/
theorem fixed_charge_slope_in_terms_of_threshold_voltage (q ep tt pp ps dl vt : ℝ) (hq : 0 < q) (hep : 0 < ep) (htt : 0 < tt) (hpp : 0 < pp)
    (hps : 0 < ps) (hdl : 0 < dl) (hvt : 0 < vt)
    (hne : q * (ep * (pp - vt) / tt) * tt ^ 2 ≠ 0) (hne1 : pp - vt ≠ 0) :
    (-ep ^ 2) * (ps - dl) / (q * (ep * (pp - vt) / tt) * tt ^ 2) = (-ep) / (q * tt) * (ps - dl) / (pp - vt) := by
  field_simp

end ThresholdVoltageAndAccessRegionElectron
